import Mathlib

/-!
# Secular-equation identities for the g tensor of the low-spin d⁵ Kramers doublet

Five d electrons occupy the t₂g orbitals, with constant repulsion, spin–orbit constant zt, orbital reduction factor kk and spin g factor 2. Orbitals d_yz, d_zx, d_xy have energies vx, vy, vz; px, py, pz are the energy variable en minus these. For a field B along an axis, the one-electron block with eigenvalue +i under the twofold rotation about it has characteristic polynomial P₀ + N·μ_B·B + O(B²). The expressions for P₀ and N are taken as given. The lowest Kramers doublet has g = 2N/D, with D = ∂P₀/∂en, at the largest root of P₀.

In a tetragonal field, vx = vy = −dl and vz = 0. There ea is this root, parametrized by t > 0; pa = ea+dl and qa = pa+zt/2. At ea, Da is D, and Nza, Nxa are N for fields along z, x.
-/

open Real

namespace SecularEquationIdentitiesForTheG

/-- For arbitrary orbital energies, the derivative of the zero-field characteristic polynomial P₀ with respect to the energy en is D = px·py + py·pz + pz·px − 3·zt²/4. -/
theorem zero_field_polynomial_energy_derivative (zt en vx vy vz px py pz : ℝ) (hzt : 0 < zt) (epx : px = en - vx) (epy : py = en - vy)
    (epz : pz = en - vz) :
    deriv (fun en ↦ (en - vx) * (en - vy) * (en - vz) - zt ^ 2 / 4 * (en - vx + (en - vy) + (en - vz)) - zt ^ 3 / 4) en = px * py + py * pz + pz * px - 3 * zt ^ 2 / 4 := by
  subst epz epy epx
  have hder : HasDerivAt (fun en ↦ (en - vx) * (en - vy) * (en - vz) - zt ^ 2 / 4 * (en - vx + (en - vy) + (en - vz)) - zt ^ 3 / 4) _ en :=
    (((((hasDerivAt_id' _).sub_const vx).fun_mul ((hasDerivAt_id' _).sub_const vy)).fun_mul ((hasDerivAt_id' _).sub_const vz)).fun_sub (((((hasDerivAt_id' _).sub_const vx).fun_add ((hasDerivAt_id' _).sub_const vy)).fun_add ((hasDerivAt_id' _).sub_const vz)).const_mul (zt ^ 2 / 4))).sub_const (zt ^ 3 / 4)
  rw [hder.deriv]
  ring

/-- In a tetragonal field, P₀ is the product of the linear factor en + dl + zt/2 and the quadratic factor en·(en + dl − zt/2) − zt²/2. -/
theorem tetragonal_zero_field_polynomial_factorizes (zt dl en : ℝ) (hzt : 0 < zt) :
    (en + dl) ^ 2 * en - zt ^ 2 / 4 * (2 * (en + dl) + en) - zt ^ 3 / 4 = (en + dl + zt / 2) * (en * (en + dl - zt / 2) - zt ^ 2 / 2) := by
  ring

/-- The values ea = zt/(√2·t) and pa = zt/2 + zt·t/√2 satisfy ea·(pa − zt/2) = zt²/2, so the quadratic factor of P₀ vanishes at them. -/
theorem parametrized_energy_is_root_of_quadratic_factor (zt t ea pa : ℝ) (hzt : 0 < zt) (ht : 0 < t) (eea : ea = zt / (√2 * t))
    (epa : pa = zt / 2 + zt * t / √2) :
    ea * (pa - zt / 2) = zt ^ 2 / 2 := by
  subst epa eea
  field_simp
  rw [Real.sq_sqrt (by positivity)]
  ring

/-- With ea and pa parametrized by t, the tetragonal splitting pa − ea satisfies zt − 2·(pa − ea) = √2·zt·(1 − t²)/t. -/
theorem tetragonal_splitting_in_terms_of_root_parameter (zt t ea pa : ℝ) (hzt : 0 < zt) (ht : 0 < t) (eea : ea = zt / (√2 * t))
    (epa : pa = zt / 2 + zt * t / √2) :
    zt - 2 * (pa - ea) = √2 * zt * (1 - t ^ 2) / t := by
  subst epa eea
  field_simp
  rw [Real.sq_sqrt (by positivity)]
  ring

/-- At the parametrized root, the denominator Da of the g values equals qa·zt/(√2·t) times 1 + t². -/
theorem g_denominator_at_parametrized_root (zt t ea pa Da qa : ℝ) (hzt : 0 < zt) (ht : 0 < t) (eea : ea = zt / (√2 * t))
    (epa : pa = zt / 2 + zt * t / √2) (eDa : Da = pa ^ 2 + 2 * pa * ea - 3 * zt ^ 2 / 4)
    (eqa : qa = zt * (1 + t / √2)) :
    Da = qa * zt / (√2 * t) * (1 + t ^ 2) := by
  subst eqa eDa epa eea
  grind

/-- At the parametrized root, the coefficient Nza for a field along the tetragonal axis equals qa·zt/(√2·t) times t² − 1 − kk. -/
theorem parallel_field_coefficient_at_parametrized_root (zt t kk ea pa Nza qa : ℝ) (hzt : 0 < zt) (ht : 0 < t) (hkk : 0 < kk)
    (eea : ea = zt / (√2 * t)) (epa : pa = zt / 2 + zt * t / √2)
    (eNza : Nza = pa ^ 2 - 2 * ea * pa + zt ^ 2 / 4 - kk * zt * (ea + zt / 2))
    (eqa : qa = zt * (1 + t / √2)) :
    Nza = qa * zt / (√2 * t) * (t ^ 2 - 1 - kk) := by
  subst eqa eNza epa eea
  grind

/-- At the parametrized root, the coefficient Nxa for a field along x, perpendicular to the tetragonal axis, equals −qa·zt/(√2·t) times t² + √2·kk·t. -/
theorem perpendicular_field_coefficient_at_parametrized_root (zt t kk ea pa Nxa qa : ℝ) (hzt : 0 < zt) (ht : 0 < t) (hkk : 0 < kk)
    (eea : ea = zt / (√2 * t)) (epa : pa = zt / 2 + zt * t / √2)
    (eNxa : Nxa = pa * ea - pa * (pa + ea) + zt ^ 2 / 4 - kk * zt * (pa + zt / 2))
    (eqa : qa = zt * (1 + t / √2)) :
    Nxa = (-qa) * zt / (√2 * t) * (t ^ 2 + √2 * kk * t) := by
  subst eqa eNxa epa eea
  field_simp
  ring

end SecularEquationIdentitiesForTheG
